import Mathlib

/-!
# Closure front in an electroless nickel trench with a linear inhibitor profile

A model electroless nickel trench has vertical walls a distance ws apart. At height zs above the floor, the inhibitor concentration is frozen and linear, c = cb + gs·zs, with floor value cb and gradient gs. The deposit advances at rate v = vs/(1 + Ks·c), where vs is the uninhibited rate and Ks the inhibition constant. All these quantities are positive. If the walls alone grow, horizontally, each advances by v·t in time t, and the gap closes at time ws·(1 + Ks·c)/(2·vs).

For growth along the surface normal, y is the dimensionless ray parameter a·ws/(2p), where a = Ks·gs/vs and p is the value of 1/v where the growth ray leaves the wall. In that model, y/cosh y equals the magnitude of the wall slope that horizontal growth gives at closure.
-/

open Real

namespace ClosureFrontInAnElectrolessNickel

/-- For horizontal growth and a linear inhibitor profile, the speed of the closure front, the reciprocal of the (nonzero) derivative of the closure time with respect to height zs, is 2·vs/(ws·Ks·gs) at every height. -/
theorem closure_front_speed_linear_profile (ws Ks vs cb gs zs : ℝ) (hws : 0 < ws) (hKs : 0 < Ks) (hvs : 0 < vs) (hcb : 0 < cb)
    (hgs : 0 < gs) (hzs : 0 < zs)
    (hne : deriv (fun zs ↦ ws * (1 + Ks * (cb + gs * zs)) / (2 * vs)) zs ≠ 0) :
    1 / deriv (fun zs ↦ ws * (1 + Ks * (cb + gs * zs)) / (2 * vs)) zs = 2 * vs / (ws * Ks * gs) := by
  have hder : HasDerivAt (fun zs ↦ ws * (1 + Ks * (cb + gs * zs)) / (2 * vs)) _ zs :=
    ((((((hasDerivAt_id' _).const_mul gs).const_add cb).const_mul Ks).const_add 1).const_mul ws).div_const (2 * vs)
  rw [hder.deriv]
  field_simp

/-- For horizontal growth, the signed wall slope at closure, the derivative of the growth rate with respect to height zs multiplied by the local closure time, is −ws·Ks·gs/(2·(1 + Ks·c)), with c = cb + gs·zs. -/
theorem wall_slope_at_closure (ws Ks vs cb gs zs : ℝ) (hws : 0 < ws) (hKs : 0 < Ks) (hvs : 0 < vs) (hcb : 0 < cb)
    (hgs : 0 < gs) (hzs : 0 < zs) :
    deriv (fun zs ↦ vs / (1 + Ks * (cb + gs * zs))) zs * ws * (1 + Ks * (cb + gs * zs)) / (2 * vs) = (-ws) * Ks * gs / (2 * (1 + Ks * (cb + gs * zs))) := by
  have hder : HasDerivAt (fun zs ↦ vs / (1 + Ks * (cb + gs * zs))) _ zs :=
    (hasDerivAt_const _ vs).fun_div (((((hasDerivAt_id' _).const_mul gs).const_add cb).const_mul Ks).const_add 1) (by positivity)
  rw [hder.deriv]
  field_simp
  ring

/-- For a positive ray parameter y, the derivative of y/cosh y with respect to y is (1 − y·tanh y)/cosh y. -/
theorem deriv_ray_parameter_div_cosh (y : ℝ) (hy : 0 < y) :
    deriv (fun y ↦ y / cosh y) y = (1 - y * tanh y) / cosh y := by
  have hder : HasDerivAt (fun y ↦ y / cosh y) _ y :=
    (hasDerivAt_id' _).fun_div (hasDerivAt_id' _).cosh (by positivity)
  rw [hder.deriv]
  rw [Real.tanh_eq_sinh_div_cosh]
  field_simp

end ClosureFrontInAnElectrolessNickel
